import Mathlib

/-!
# Wavelength and intensity from the Kramers–Henneberger frame of hydrogen

A hydrogen atom (fixed proton, nonrelativistic electron of mass mm and charge qq = −e, dipole approximation) lies in a linearly polarized field of amplitude Ef and angular frequency wf. At time t the vector potential along the polarization axis is At. The Kramers–Henneberger frame follows the electron's quiver displacement.

The last two theorems use units with ħ = mm = e = e²/(4πε₀) = 1. Os is the ponderomotive energy, the cycle mean of qq²·At²/(2·mm). −Ws is the cycle-averaged Coulomb potential energy in this frame at the axial position zs, beyond the quiver amplitude als. Taken as premises are als = √(zs² − 1/Ws²), lams = π·als/√Os and Ints = (4·Os/als)²/2. Here lams is the wavelength divided by c, and Ints is the intensity divided by cε₀. Derivatives with respect to Os hold zs and Ws fixed.
-/

open Real

namespace WavelengthAndIntensityFromTheKramers

/-- For t > 0, minus the time derivative of the vector potential −(Ef/wf)·sin(wf·t) is the electric field Ef·cos(wf·t). -/
theorem field_eq_neg_deriv_vector_potential (t wf Ef : ℝ) (ht : 0 < t) (hwf : 0 < wf) (hEf : 0 < Ef) :
    -deriv (fun t ↦ (-Ef) / wf * sin (wf * t)) t = Ef * cos (wf * t) := by
  have hder : HasDerivAt (fun t ↦ (-Ef) / wf * sin (wf * t)) _ t :=
    ((hasDerivAt_id' _).const_mul wf).sin.const_mul ((-Ef) / wf)
  rw [hder.deriv]
  field_simp

/-- For t > 0, the quiver displacement −qq·Ef/(mm·wf²)·cos(wf·t) has the time derivative −qq·At/mm. -/
theorem quiver_displacement_deriv_eq_neg_charge_mul_vector_potential_div_mass (t wf Ef mm qq At : ℝ) (ht : 0 < t) (hwf : 0 < wf) (hEf : 0 < Ef) (hmm : 0 < mm)
    (eAt : At = (-Ef) / wf * sin (wf * t)) :
    deriv (fun t ↦ (-qq) * Ef / (mm * wf ^ 2) * cos (wf * t)) t = (-qq) * At / mm := by
  subst eAt
  have hder : HasDerivAt (fun t ↦ (-qq) * Ef / (mm * wf ^ 2) * cos (wf * t)) _ t :=
    ((hasDerivAt_id' _).const_mul wf).cos.const_mul ((-qq) * Ef / (mm * wf ^ 2))
  rw [hder.deriv]
  field_simp

/-- At fixed zs and Ws, the logarithmic derivative of the inferred wavelength with respect to the ponderomotive energy, (Os/lams)·∂lams/∂Os, is −1/2. -/
theorem wavelength_log_deriv_ponderomotive_energy_eq_neg_half (zs Ws Os als lams : ℝ) (hzs : 0 < zs) (hWs : 0 < Ws) (hOs : 0 < Os) (hne : lams ≠ 0)
    (eals : als = √(zs ^ 2 - 1 / Ws ^ 2)) (elams : lams = π * als / √Os) :
    Os * deriv (fun Os ↦ π * √(zs ^ 2 - 1 / Ws ^ 2) / √Os) Os / lams = (-1) / 2 := by
  subst elams eals
  have hder : HasDerivAt (fun Os ↦ π * √(zs ^ 2 - 1 / Ws ^ 2) / √Os) _ Os :=
    (hasDerivAt_const _ (π * √(zs ^ 2 - 1 / Ws ^ 2))).fun_div ((hasDerivAt_id' _).sqrt (by positivity)) (by positivity)
  rw [hder.deriv]
  grind

/-- At fixed zs and Ws, the logarithmic derivative of the inferred intensity with respect to the ponderomotive energy, (Os/Ints)·∂Ints/∂Os, is 2. -/
theorem intensity_log_deriv_ponderomotive_energy_eq_two (zs Ws Os als Ints : ℝ) (hzs : 0 < zs) (hWs : 0 < Ws) (hOs : 0 < Os) (hne : als ≠ 0)
    (hne1 : Ints ≠ 0) (hne2 : √(zs ^ 2 - 1 / Ws ^ 2) ≠ 0)
    (eals : als = √(zs ^ 2 - 1 / Ws ^ 2)) (eInts : Ints = (4 * Os / als) ^ 2 / 2) :
    Os * deriv (fun Os ↦ (4 * Os / √(zs ^ 2 - 1 / Ws ^ 2)) ^ 2 / 2) Os / Ints = 2 := by
  subst eInts eals
  have hder : HasDerivAt (fun Os ↦ (4 * Os / √(zs ^ 2 - 1 / Ws ^ 2)) ^ 2 / 2) _ Os :=
    ((((hasDerivAt_id' _).const_mul 4).div_const (√(zs ^ 2 - 1 / Ws ^ 2))).fun_pow 2).div_const 2
  rw [hder.deriv]
  grind

end WavelengthAndIntensityFromTheKramers
